import Mathlib

/-!
# Maxwell velocity slip and gas flow in a slit between chuck and wafer

A dilute ideal gas flows steadily and isothermally along flat walls (BGK model, first order in shear, Maxwell's wall closure). At one wall, th is kT/m, the variance of a molecular velocity component; dens the number density; mass the molecular mass m; tau the relaxation time; visc the viscosity; gr the shear rate du/dn, with n pointing into the gas; sq the diffusely re-emitted fraction of molecules; Gam the arriving number flux; usBal the slip velocity.

In a plane slit, y runs from a chuck (y = 0, slip length ba) to a wafer (y = hq, slip length bb). Gq is the driving pressure gradient −dp/dx and muq the viscosity. Taken as given are the velocity profile u(y) = Gq/(2·muq)·[A·(y+ba) − y²], with A = hq·(hq+2·bb)/(hq+ba+bb), and the enhancement over flow without slip, E = 1 + 3(ba+bb)/hq − 3(ba−bb)²/(hq·(hq+ba+bb)).
-/

open Real

namespace MaxwellVelocitySlipAndGasFlow

/-- With the slip velocity usBal = (2−sq)/sq · visc/(2·mass·Gam) · gr, the fraction sq of the arriving tangential momentum flux mass·Gam·usBal + visc·gr/2 equals the viscous stress visc·gr. -/
theorem slip_velocity_satisfies_wall_momentum_balance (th dens mass tau gr sq Gam visc usBal : ℝ) (hth : 0 < th) (hdens : 0 < dens)
    (hmass : 0 < mass) (htau : 0 < tau) (hgr : 0 < gr) (hsq : 0 < sq) (hGam : 0 < Gam)
    (evisc : visc = tau * dens * mass * th)
    (eusBal : usBal = (2 - sq) / sq * visc / (2 * mass * Gam) * gr) :
    sq * (mass * Gam * usBal + visc * gr / 2) = visc * gr := by
  subst eusBal evisc
  field_simp
  ring

/-- At the chuck, y = 0, the velocity u equals the slip length ba times du/dy. -/
theorem profile_satisfies_slip_condition_at_chuck (hq ba bb Gq muq : ℝ) (hhq : 0 < hq) (hba : 0 < ba) (hbb : 0 < bb) (hGq : 0 < Gq)
    (hmuq : 0 < muq) :
    Gq / (2 * muq) * (hq * (hq + 2 * bb) / (hq + ba + bb) * (0 + ba) - 0 ^ 2) = ba * deriv (fun y ↦ Gq / (2 * muq) * (hq * (hq + 2 * bb) / (hq + ba + bb) * (y + ba) - y ^ 2)) 0 := by
  have hder : HasDerivAt (fun y ↦ Gq / (2 * muq) * (hq * (hq + 2 * bb) / (hq + ba + bb) * (y + ba) - y ^ 2)) _ 0 :=
    ((((hasDerivAt_id' _).add_const ba).const_mul (hq * (hq + 2 * bb) / (hq + ba + bb))).fun_sub ((hasDerivAt_id' _).fun_pow 2)).const_mul (Gq / (2 * muq))
  rw [hder.deriv]
  ring

/-- At the wafer, y = hq, the velocity u equals the slip length bb times −du/dy. -/
theorem profile_satisfies_slip_condition_at_wafer (hq ba bb Gq muq : ℝ) (hhq : 0 < hq) (hba : 0 < ba) (hbb : 0 < bb) (hGq : 0 < Gq)
    (hmuq : 0 < muq) :
    Gq / (2 * muq) * (hq * (hq + 2 * bb) / (hq + ba + bb) * (hq + ba) - hq ^ 2) = (-bb) * deriv (fun y ↦ Gq / (2 * muq) * (hq * (hq + 2 * bb) / (hq + ba + bb) * (y + ba) - y ^ 2)) hq := by
  have hder : HasDerivAt (fun y ↦ Gq / (2 * muq) * (hq * (hq + 2 * bb) / (hq + ba + bb) * (y + ba) - y ^ 2)) _ hq :=
    ((((hasDerivAt_id' _).add_const ba).const_mul (hq * (hq + 2 * bb) / (hq + ba + bb))).fun_sub ((hasDerivAt_id' _).fun_pow 2)).const_mul (Gq / (2 * muq))
  rw [hder.deriv]
  field_simp
  ring

/-- When both walls have the slip length ba, the enhancement E reduces to 1 + 6·ba/hq. -/
theorem enhancement_for_like_walls (hq ba : ℝ) (hhq : 0 < hq) (hba : 0 < ba) :
    1 + 3 * (ba + ba) / hq - 3 * (ba - ba) ^ 2 / (hq * (hq + ba + ba)) = 1 + 6 * ba / hq := by
  ring

/-- When both walls have the slip length ba, the velocity profile is the parabola of flow without slip, Gq·y·(hq−y)/(2·muq), raised by the uniform slip velocity Gq·hq·ba/(2·muq). -/
theorem like_wall_profile_is_no_slip_parabola_plus_constant (y hq ba Gq muq : ℝ) (hy : 0 < y) (hhq : 0 < hq) (hba : 0 < ba) (hGq : 0 < Gq)
    (hmuq : 0 < muq) :
    Gq / (2 * muq) * (hq * (hq + 2 * ba) / (hq + ba + ba) * (y + ba) - y ^ 2) = Gq * y * (hq - y) / (2 * muq) + Gq * hq * ba / (2 * muq) := by
  field_simp
  ring

/-- At fixed depth hq and chuck slip length ba, the derivative of the enhancement E with respect to the wafer slip length bb is 3(hq+2·ba)²/(hq·(hq+ba+bb)²). -/
theorem derivative_of_enhancement_in_wafer_slip_length (hq ba bb : ℝ) (hhq : 0 < hq) (hba : 0 < ba) (hbb : 0 < bb) :
    deriv (fun bb ↦ 1 + 3 * (ba + bb) / hq - 3 * (ba - bb) ^ 2 / (hq * (hq + ba + bb))) bb = 3 * (hq + 2 * ba) ^ 2 / (hq * (hq + ba + bb) ^ 2) := by
  have hder : HasDerivAt (fun bb ↦ 1 + 3 * (ba + bb) / hq - 3 * (ba - bb) ^ 2 / (hq * (hq + ba + bb))) _ bb :=
    (((((hasDerivAt_id' _).const_add ba).const_mul 3).div_const hq).const_add 1).fun_sub (((((hasDerivAt_id' _).const_sub ba).fun_pow 2).const_mul 3).fun_div (((hasDerivAt_id' _).const_add (hq + ba)).const_mul hq) (by positivity))
  rw [hder.deriv]
  field_simp
  ring

/-- The shear rate −du/dy at the wafer, y = hq, equals Gq·hq·(hq+2·ba)/(2·muq·(hq+ba+bb)). -/
theorem shear_rate_at_wafer (hq ba bb Gq muq : ℝ) (hhq : 0 < hq) (hba : 0 < ba) (hbb : 0 < bb) (hGq : 0 < Gq)
    (hmuq : 0 < muq) :
    -deriv (fun y ↦ Gq / (2 * muq) * (hq * (hq + 2 * bb) / (hq + ba + bb) * (y + ba) - y ^ 2)) hq = Gq * hq * (hq + 2 * ba) / (2 * muq * (hq + ba + bb)) := by
  have hder : HasDerivAt (fun y ↦ Gq / (2 * muq) * (hq * (hq + 2 * bb) / (hq + ba + bb) * (y + ba) - y ^ 2)) _ hq :=
    ((((hasDerivAt_id' _).add_const ba).const_mul (hq * (hq + 2 * bb) / (hq + ba + bb))).fun_sub ((hasDerivAt_id' _).fun_pow 2)).const_mul (Gq / (2 * muq))
  rw [hder.deriv]
  field_simp
  ring

end MaxwellVelocitySlipAndGasFlow
